import Mathlib

/-!
# Channel charge and weak-inversion weight of a gate-coupled current mirror

Two long, saturated n-channel charge-trap cells share a gate, have grounded sources and bodies, and differ only in their thresholds V_T,in and V_T,out. Channel electrons obey Boltzmann statistics; depletion charge is linear in surface potential. Let t be the absolute temperature, U = kt/q the thermal voltage (k Boltzmann's constant, q the elementary charge), n the slope factor, C the gate capacitance per area, μ the field-independent mobility and W/L the width-to-length ratio.

X = Q/(2nCU) is the normalized magnitude of the mobile charge Q per area at the source, and y = I/I_s is the normalized drain current, with I_s = 2nμCU²W/L. The model gives y = X + X².

Neglecting mobile charge in the charge balance (weak inversion) gives the weight, the output-to-input current ratio, w₀ = exp(b/t). Here b = q(V_T,in − V_T,out)/(nk) is held constant as temperature varies.
-/

open Real

namespace ChannelChargeAndWeakInversionWeight

/-- For a positive normalized current y, the normalized source charge X = (√(1 + 4y) − 1)/2 satisfies the charge–current relation X + X² = y. -/
theorem source_charge_solves_current_relation (y X : ℝ) (hy : 0 < y) (eX : X = (√(1 + 4 * y) - 1) / 2) :
    X + X ^ 2 = y := by
  subst eX
  grind

/-- For fixed b > 0 and temperature t > 0, the logarithm of the weak-inversion weight w₀ = exp(b/t) has temperature derivative −(b/t)/t, that is, −(ln w₀)/t. -/
theorem temperature_derivative_of_log_weak_inversion_weight (b t : ℝ) (hb : 0 < b) (ht : 0 < t) :
    deriv (fun t ↦ log (exp (b / t))) t = (-(b / t)) / t := by
  have hder : HasDerivAt (fun t ↦ log (exp (b / t))) _ t :=
    ((hasDerivAt_const _ b).fun_div (hasDerivAt_id' _) (by positivity)).exp.log (by positivity)
  rw [hder.deriv]
  field_simp
  ring

end ChannelChargeAndWeakInversionWeight
